import Mathlib

/-!
# Thermal resistivity and reduced specific heat near the Curie point of a ferromagnet

Near the Curie point of a ferromagnetic crystal such as EuO, phonons scatter from magnetic energy fluctuations, and spins and lattice exchange heat.

In `deriv_thermal_resistivity_two_modes`, two independent phonon modes carry the heat. x is the magnetic energy density counted from its value at the Curie point. The modes have the scattering rates g1 + h1·x and g2 + h2·x, so g1 and g2 are the rates at x = 0 and h1 and h2 their derivatives with respect to x, taken as positive. Each mode contributes k1 or k2, taken as constant, divided by its rate to the thermal conductivity. Any further temperature dependence of the rates is left out.

In `deriv_reduced_specific_heat`, k1 is instead the magnetic and k2 the lattice specific heat, both per volume, and k1·k2/(k1 + k2) is the reduced specific heat.
-/

open Real

namespace ThermalResistivityAndReducedSpecificHeat

/-- The derivative of the thermal resistivity of two phonon modes with respect to the magnetic energy density, taken at the Curie-point value of that energy, is (k1·h1/g1² + k2·h2/g2²)/(k1/g1 + k2/g2)². -/
theorem deriv_thermal_resistivity_two_modes (k1 k2 g1 g2 h1 h2 : ℝ) (hk1 : 0 < k1) (hk2 : 0 < k2) (hg1 : 0 < g1) (hg2 : 0 < g2)
    (hh1 : 0 < h1) (hh2 : 0 < h2) (hne : k1 / (g1 + h1 * 0) + k2 / (g2 + h2 * 0) ≠ 0)
    (hne1 : g1 + h1 * 0 ≠ 0) (hne2 : g2 + h2 * 0 ≠ 0) :
    deriv (fun x ↦ 1 / (k1 / (g1 + h1 * x) + k2 / (g2 + h2 * x))) 0 = (k1 * h1 / g1 ^ 2 + k2 * h2 / g2 ^ 2) / (k1 / g1 + k2 / g2) ^ 2 := by
  have hder : HasDerivAt (fun x ↦ 1 / (k1 / (g1 + h1 * x) + k2 / (g2 + h2 * x))) _ 0 :=
    (hasDerivAt_const _ 1).fun_div (((hasDerivAt_const _ k1).fun_div (((hasDerivAt_id' _).const_mul h1).const_add g1) (by positivity)).fun_add ((hasDerivAt_const _ k2).fun_div (((hasDerivAt_id' _).const_mul h2).const_add g2) (by positivity))) (by positivity)
  rw [hder.deriv]
  ring

/-- The derivative of the reduced specific heat with respect to the magnetic specific heat, at constant lattice specific heat, is the square of the ratio of the lattice specific heat to the sum of both specific heats. -/
theorem deriv_reduced_specific_heat (k1 k2 : ℝ) (hk1 : 0 < k1) (hk2 : 0 < k2) :
    deriv (fun k1 ↦ k1 * k2 / (k1 + k2)) k1 = k2 ^ 2 / (k1 + k2) ^ 2 := by
  have hder : HasDerivAt (fun k1 ↦ k1 * k2 / (k1 + k2)) _ k1 :=
    ((hasDerivAt_id' _).mul_const k2).fun_div ((hasDerivAt_id' _).add_const k2) (by positivity)
  rw [hder.deriv]
  ring

end ThermalResistivityAndReducedSpecificHeat
